import Mathlib

/-!
# Ambipolar transport of oxidant ions and holes through an oxide film on SiC

An oxide film of thickness LL grows on SiC. O₂⁻ ions (diffusivity da) and holes (diffusivity db, free and trapped together) cross it in a quasi-neutral steady state, without net current or recombination. At distance x from the gas surface their common density is Cs. It equals cc at that surface; at the interface, pairs are consumed per unit area and time at kk times the local density. Ds = 2·da·db/(da+db) is the effective (ambipolar) diffusivity, and bs = (da−db)/(da+db) is the diffusivity contrast. The linear profile Cs = cc − (cc − cc/(1+kk·LL/Ds))·x/LL and the electric field E = bs·vt/ells, positive towards the SiC, are taken as given, where ells = Ds/kk+LL−x is the gradient length of the density. vt is the thermal voltage, ep the oxide's absolute permittivity and qq the elementary charge. Derivatives are with respect to x.
-/

open Real

namespace AmbipolarTransportOfOxidantIonsAnd

/-- The ion diffusivity da multiplied by 1 − bs, where bs = (da − db)/(da + db), equals the effective diffusivity 2·da·db/(da + db). -/
theorem effective_diffusivity_from_ion_diffusivity (da db : ℝ) (hda : 0 < da) (hdb : 0 < db) :
    (1 - (da - db) / (da + db)) * da = 2 * da * db / (da + db) := by
  field_simp
  ring

/-- The hole diffusivity db multiplied by 1 + bs, where bs = (da − db)/(da + db), equals the effective diffusivity 2·da·db/(da + db). -/
theorem effective_diffusivity_from_hole_diffusivity (da db : ℝ) (hda : 0 < da) (hdb : 0 < db) :
    (1 + (da - db) / (da + db)) * db = 2 * da * db / (da + db) := by
  field_simp
  ring

/-- For the linear density profile with nonzero slope, the gradient length −Cs/(dCs/dx) equals Ds/kk + LL − x. -/
theorem gradient_length_of_linear_profile (x da db cc kk LL Ds Cs ells : ℝ) (hx : 0 < x) (hda : 0 < da) (hdb : 0 < db)
    (hcc : 0 < cc) (hkk : 0 < kk) (hLL : 0 < LL)
    (hne : deriv (fun x ↦ cc - (cc - cc / (1 + kk * LL / (2 * da * db / (da + db)))) * x / LL) x ≠ 0)
    (eDs : Ds = 2 * da * db / (da + db))
    (eCs : Cs = cc - (cc - cc / (1 + kk * LL / Ds)) * x / LL)
    (eells : ells = Ds / kk + LL - x) :
    (-Cs) / deriv (fun x ↦ cc - (cc - cc / (1 + kk * LL / (2 * da * db / (da + db)))) * x / LL) x = ells := by
  subst eells eCs eDs
  have hder : HasDerivAt (fun x ↦ cc - (cc - cc / (1 + kk * LL / (2 * da * db / (da + db)))) * x / LL) _ x :=
    (((hasDerivAt_id' _).const_mul (cc - cc / (1 + kk * LL / (2 * da * db / (da + db))))).div_const LL).const_sub cc
  rw [hder.deriv]
  field_simp
  ring

/-- For the field E = bs·vt/ells, the relative charge imbalance that Poisson's equation requires, ep·(dE/dx)/(2·qq·Cs), equals bs·λ²/ells² wherever Cs and ells are nonzero. Here λ² = ep·vt/(2·qq·Cs) is the square of the local Debye length. -/
theorem charge_imbalance_from_debye_and_gradient_lengths (x da db cc vt ep qq kk LL Ds Cs bs ells : ℝ) (hx : 0 < x) (hda : 0 < da) (hdb : 0 < db)
    (hcc : 0 < cc) (hvt : 0 < vt) (hep : 0 < ep) (hqq : 0 < qq) (hkk : 0 < kk) (hLL : 0 < LL)
    (hne : 2 * qq * Cs ≠ 0) (hne1 : 2 * da * db / (da + db) / kk + LL - x ≠ 0)
    (hne2 : ells ^ 2 ≠ 0) (eDs : Ds = 2 * da * db / (da + db))
    (eCs : Cs = cc - (cc - cc / (1 + kk * LL / Ds)) * x / LL)
    (ebs : bs = (da - db) / (da + db)) (eells : ells = Ds / kk + LL - x) :
    ep * deriv (fun x ↦ (da - db) / (da + db) * vt / (2 * da * db / (da + db) / kk + LL - x)) x / (2 * qq * Cs) = bs * (ep * vt / (2 * qq * Cs)) / ells ^ 2 := by
  subst eells ebs eCs eDs
  have hder : HasDerivAt (fun x ↦ (da - db) / (da + db) * vt / (2 * da * db / (da + db) / kk + LL - x)) _ x :=
    (hasDerivAt_const _ ((da - db) / (da + db) * vt)).fun_div ((hasDerivAt_id' _).const_sub (2 * da * db / (da + db) / kk + LL)) hne1
  rw [hder.deriv]
  ring

end AmbipolarTransportOfOxidantIonsAnd
